import Mathlib

/-!
# Fowler–Nordheim erase of a floating-gate cell: threshold and sensitivities of the oxide field

A floating-gate cell is erased by Fowler–Nordheim tunnelling, with the control gate at constant potential −VE relative to the well. The floating gate has charge q, erase potential VFG, and constant capacitances Cc to the control gate and Cr to electrodes at well potential; CT = Cc + Cr, and ac = Cc/CT. In read, it reaches the fixed potential Vst at the control-gate threshold VTs. Vs is a constant oxide-voltage offset.

The oxide field E obeys dE/dt = −kk·E²·exp(−b/E), with tunnel exponent b and rate constant kk, proportional to the tunnel-current prefactor. The solution is taken as given: starting from e0, the field after pulse length tt is Es = b/ln(exp(b/e0) + kk·b·tt). The memory factor is rs = exp(b/e0)/(exp(b/e0) + kk·b·tt). The long-pulse approximation gives the field El = b/ln(kk·b·tt), and the time exp(b/ef)/(kk·b) to reach a target field ef.
-/

open Real

namespace FowlerNordheimEraseOfAFloating

/-- For positive charge, capacitances, VE, Vst and Vs, the charge balances in erase and in read give the oxide voltage during erase, −VFG + Vs, as ac·(VE + VTs) − Vst + Vs. -/
theorem oxide_voltage_in_terms_of_threshold (Cc Cr q VE Vst Vs CT VFG ac VTs : ℝ) (hCc : 0 < Cc) (hCr : 0 < Cr) (hq : 0 < q)
    (hVE : 0 < VE) (hVst : 0 < Vst) (hVs : 0 < Vs) (eCT : CT = Cc + Cr)
    (eVFG : VFG = (q - Cc * VE) / CT) (eac : ac = Cc / CT) (eVTs : VTs = (Vst - q / CT) / ac) :
    (-VFG) + Vs = ac * (VE + VTs) - Vst + Vs := by
  subst eVTs eac eVFG eCT
  field_simp
  ring

/-- At fixed b, kk and pulse length, the derivative of the final oxide field Es with respect to the initial field e0 is rs·(Es/e0)². -/
theorem final_field_sensitivity_to_initial_field (b kk tt e0 Es rs : ℝ) (hb : 0 < b) (hkk : 0 < kk) (htt : 0 < tt) (he0 : 0 < e0)
    (hne : log (exp (b / e0) + kk * b * tt) ≠ 0)
    (eEs : Es = b / log (exp (b / e0) + kk * b * tt))
    (ers : rs = exp (b / e0) / (exp (b / e0) + kk * b * tt)) :
    deriv (fun e0 ↦ b / log (exp (b / e0) + kk * b * tt)) e0 = rs * (Es / e0) ^ 2 := by
  subst ers eEs
  have hder : HasDerivAt (fun e0 ↦ b / log (exp (b / e0) + kk * b * tt)) _ e0 :=
    (hasDerivAt_const _ b).fun_div ((((hasDerivAt_const _ b).fun_div (hasDerivAt_id' _) (by positivity)).exp.add_const (kk * b * tt)).log (by positivity)) hne
  rw [hder.deriv]
  ring

/-- In the long-pulse approximation, at fixed kk and target field ef, b times the derivative with respect to b of the logarithm of the time to reach ef is b/ef − 1. -/
theorem long_pulse_erase_time_sensitivity_to_exponent (b kk ef : ℝ) (hb : 0 < b) (hkk : 0 < kk) (hef : 0 < ef) :
    b * deriv (fun b ↦ log (exp (b / ef) / (kk * b))) b = b / ef - 1 := by
  have hder : HasDerivAt (fun b ↦ log (exp (b / ef) / (kk * b))) _ b :=
    (((hasDerivAt_id' _).div_const ef).exp.fun_div ((hasDerivAt_id' _).const_mul kk) (by positivity)).log (by positivity)
  rw [hder.deriv]
  field_simp

/-- At fixed b and pulse length, kk times the derivative of the long-pulse field El with respect to kk is −El²/b. -/
theorem long_pulse_field_sensitivity_to_rate_constant (b kk tt El : ℝ) (hb : 0 < b) (hkk : 0 < kk) (htt : 0 < tt) (hne : log (kk * b * tt) ≠ 0)
    (eEl : El = b / log (kk * b * tt)) :
    kk * deriv (fun kk ↦ b / log (kk * b * tt)) kk = (-El ^ 2) / b := by
  subst eEl
  have hder : HasDerivAt (fun kk ↦ b / log (kk * b * tt)) _ kk :=
    (hasDerivAt_const _ b).fun_div ((((hasDerivAt_id' _).mul_const b).mul_const tt).log (by positivity)) hne
  rw [hder.deriv]
  field_simp
  ring

end FowlerNordheimEraseOfAFloating
